import Mathlib

/-!
# Elemental enthalpy corrections for MgO, Al₂O₃ and MgAl₂O₄

Computed enthalpies of the compounds MgO, Al₂O₃ and MgAl₂O₄ (spinel) are corrected by adding a fixed amount for each atom they contain. The elements Mg and Al in their reference phases are left uncorrected. All enthalpies refer to one temperature and one pressure.

dMg, dAl and dO are the amounts added per mole of Mg, Al and O atoms in a compound. eta is an extra amount per mole of O atoms, added in MgAl₂O₄ only. q1, q2 and q3 are the errors (computed minus reference value) of the formation enthalpies of MgO, Al₂O₃ and MgAl₂O₄, in this order, per mole of formula units. The spinel reaction is MgO + Al₂O₃ → MgAl₂O₄, and the error of its enthalpy is q3 − q1 − q2.
-/

open Real

namespace ElementalEnthalpyCorrectionsForMgoAl

/-- The corrections of the two oxides contribute 2 dAl − 3 dMg to the enthalpy of 3 MgO + 2 Al → Al₂O₃ + 3 Mg. -/
theorem reduction_enthalpy_correction (dMg dAl dO : ℝ) :
    2 * dAl + 3 * dO - 3 * (dMg + dO) = 2 * dAl - 3 * dMg := by
  ring

/-- If the corrections per mole of atoms are weighted by the 7, 2 and 5 atoms in the formula units of MgAl₂O₄, MgO and Al₂O₃, their contributions to the enthalpy of the spinel reaction add up to zero. -/
theorem spinel_reaction_corrections_cancel_with_atom_weights (dMg dAl dO : ℝ) :
    7 * ((dMg + 2 * dAl + 4 * dO) / 7) - 2 * ((dMg + dO) / 2) - 5 * ((2 * dAl + 3 * dO) / 5) = 0 := by
  ring

/-- If the oxygen corrections of MgO and Al₂O₃, each per mole of atoms of the compound, are subtracted without weights from that of MgAl₂O₄, the remainder is −(37/70) dO. -/
theorem oxygen_correction_remainder_without_atom_weights (dO : ℝ) :
    4 * dO / 7 - dO / 2 - 3 * dO / 5 = (-37) * dO / 70 := by
  ring

/-- If oxygen is corrected by dO + eta in MgAl₂O₄ and by dO in MgO and Al₂O₃, the corrections contribute 4 eta to the enthalpy of the spinel reaction. -/
theorem spinel_reaction_correction_with_extra_spinel_oxygen_term (dMg dAl dO eta : ℝ) :
    dMg + 2 * dAl + 4 * (dO + eta) - (dMg + dO) - (2 * dAl + 3 * dO) = 4 * eta := by
  ring

/-- Three times the sum of the squared formation enthalpy errors equals the squared error of the spinel reaction enthalpy plus the squares of q1 − q2, q1 + q3 and q2 + q3. -/
theorem formation_error_sum_of_squares_identity (q1 q2 q3 : ℝ) :
    3 * (q1 ^ 2 + q2 ^ 2 + q3 ^ 2) = (q3 - q1 - q2) ^ 2 + (q1 - q2) ^ 2 + (q1 + q3) ^ 2 + (q2 + q3) ^ 2 := by
  ring

end ElementalEnthalpyCorrectionsForMgoAl
